import Mathlib

/-!
# Divergence and curl of an arched magnetic field above a flat target

A static magnetic field forms an arch above a flat target surface at z = 0. The coordinate x runs across the arch, y along it, and z is the height above the target. The field components are taken as Bx = B0·exp(−k·z)·cos(k·x), By = 0 and Bz = −B0·exp(−k·z)·sin(k·x), so nothing depends on y. Here B0 is the field strength at the target surface, and k is the constant that sets both the decay of the field with height and its variation across the arch. The quantities x, z, k and B0 are all taken to be positive.
-/

open Real

namespace DivergenceAndCurlOfAnArched

/-- The divergence of the arch field vanishes: the derivative of Bx with respect to x and the derivative of Bz with respect to z add up to zero. -/
theorem arch_field_divergence_eq_zero (x z k B0 : ℝ) (hx : 0 < x) (hz : 0 < z) (hk : 0 < k) (hB0 : 0 < B0) :
    deriv (fun x ↦ B0 * exp ((-k) * z) * cos (k * x)) x + deriv (fun z ↦ (-B0) * exp ((-k) * z) * sin (k * x)) z = 0 := by
  have hder1 : HasDerivAt (fun x ↦ B0 * exp ((-k) * z) * cos (k * x)) _ x :=
    ((hasDerivAt_id' _).const_mul k).cos.const_mul (B0 * exp ((-k) * z))
  have hder2 : HasDerivAt (fun z ↦ (-B0) * exp ((-k) * z) * sin (k * x)) _ z :=
    (((hasDerivAt_id' _).const_mul (-k)).exp.const_mul (-B0)).mul_const (sin (k * x))
  rw [hder1.deriv, hder2.deriv]
  ring

/-- The derivative of Bx with respect to z equals the derivative of Bz with respect to x, which means that the y component of the curl of the arch field is zero. -/
theorem arch_field_curl_y_component_vanishes (x z k B0 : ℝ) (hx : 0 < x) (hz : 0 < z) (hk : 0 < k) (hB0 : 0 < B0) :
    deriv (fun z ↦ B0 * exp ((-k) * z) * cos (k * x)) z = deriv (fun x ↦ (-B0) * exp ((-k) * z) * sin (k * x)) x := by
  have hder1 : HasDerivAt (fun z ↦ B0 * exp ((-k) * z) * cos (k * x)) _ z :=
    (((hasDerivAt_id' _).const_mul (-k)).exp.const_mul B0).mul_const (cos (k * x))
  have hder2 : HasDerivAt (fun x ↦ (-B0) * exp ((-k) * z) * sin (k * x)) _ x :=
    ((hasDerivAt_id' _).const_mul k).sin.const_mul ((-B0) * exp ((-k) * z))
  rw [hder1.deriv, hder2.deriv]
  ring

end DivergenceAndCurlOfAnArched
